import Mathlib

/-!
# Phonon-assisted optical absorption: energy denominators and prefactor

In a crystal, a photon lifts an electron from a valence state at wavevector k to a conduction state at k+q while a phonon is emitted. The transition passes through an intermediate band state, treated at second order in perturbation theory.

In the theorems on denominators, x0 is the energy of the valence state, x3 that of the conduction state, x1 that of an intermediate state at k and x2 that of one at k+q. There w is the photon energy and p the phonon energy, and energy conservation x3 = x0 + w - p is a premise.

In the theorem on the prefactor, w is instead the angular frequency of the light, hb the reduced Planck constant, q1 the elementary charge, A1 the amplitude of the vector potential, V1 the crystal volume, N1 the number of cells and e1 the vacuum permittivity.
-/

open Real

namespace PhononAssistedOpticalAbsorptionEnergyDenominators

/-- For an intermediate state at k+q, energy conservation makes the denominator for light emptying this state into the conduction state first equal to minus the denominator for the phonon step from the valence state into it first. -/
theorem light_first_denominator_eq_neg_phonon_first (x0 x2 w p x3 : ℝ) (hx0 : 0 < x0) (hx2 : 0 < x2) (hw : 0 < w) (hp : 0 < p)
    (ex3 : x3 = x0 + w - p) :
    x3 - x2 - w = -(x2 - x0 + p) := by
  subst ex3
  ring

/-- For an intermediate state at k, energy conservation makes the denominator for the phonon step from this state into the conduction state first equal to minus the denominator for light lifting the valence electron into it first. -/
theorem phonon_first_denominator_eq_neg_light_first (x0 x1 w p x3 : ℝ) (hx0 : 0 < x0) (hx1 : 0 < x1) (hw : 0 < w) (hp : 0 < p)
    (ex3 : x3 = x0 + w - p) :
    x3 - x1 + p = -(x1 - x0 - w) := by
  subst ex3
  ring

/-- The factors from the power balance, the golden rule and the squared light and phonon couplings multiply to the prefactor π q1² / (e1 V1 N1 w²) of the imaginary part of the dielectric function. The field amplitude and the reduced Planck constant cancel. -/
theorem absorption_prefactor_eq (w hb q1 A1 V1 N1 e1 : ℝ) (hw : 0 < w) (hhb : 0 < hb) (hq1 : 0 < q1) (hA1 : 0 < A1)
    (hV1 : 0 < V1) (hN1 : 0 < N1) (he1 : 0 < e1) :
    2 * hb / (e1 * w ^ 2 * A1 ^ 2 * V1) * (2 * π / hb) * (q1 * A1 / 2) ^ 2 / N1 = π * q1 ^ 2 / (e1 * V1 * N1 * w ^ 2) := by
  field_simp

end PhononAssistedOpticalAbsorptionEnergyDenominators
